import Mathlib

/-!
# Stiffness factor in the curvature of a released bilayer strip

A narrow strip of two perfectly bonded layers, a and b, bends on release because layer a, unstressed, is longer than layer b by a uniform small strain e. Premises are linear elasticity, uniaxial stress, plane sections and no external load. Force and moment balance then give the curvature k through k·(ha + hb) = 6e/(3 + Qs).

Ya and Yb are the Young's moduli of the layers along the strip, ha and hb their thicknesses. The dimensionless stiffness factor is Qs = (1/(Ya·ha) + 1/(Yb·hb))·(Ya·ha³ + Yb·hb³)/(ha + hb)². Ss stands for (Ya·ha² − Yb·hb²)²/(Ya·Yb·ha·hb·(ha + hb)²). The membrane stiffness of a layer is its modulus times its thickness.
-/

open Real

namespace StiffnessFactorInTheCurvatureOf

/-- For positive moduli and thicknesses, the stiffness factor Qs of the bilayer equals 1 + Ss. -/
theorem stiffness_factor_eq_one_add_square_term (Ya Yb ha hb Qs Ss : ℝ) (hYa : 0 < Ya) (hYb : 0 < Yb) (hha : 0 < ha) (hhb : 0 < hb)
    (eQs : Qs = (1 / (Ya * ha) + 1 / (Yb * hb)) * (Ya * ha ^ 3 + Yb * hb ^ 3) / (ha + hb) ^ 2)
    (eSs : Ss = (Ya * ha ^ 2 - Yb * hb ^ 2) ^ 2 / (Ya * Yb * ha * hb * (ha + hb) ^ 2)) :
    Qs = 1 + Ss := by
  subst eSs eQs
  field_simp
  ring

/-- If layer a has the thickness hb·Yb/Ya, so that both layers have the same membrane stiffness, the stiffness factor equals 1 + ((Ya − Yb)/(Ya + Yb))². -/
theorem stiffness_factor_at_equal_membrane_stiffness (Ya Yb hb : ℝ) (hYa : 0 < Ya) (hYb : 0 < Yb) (hhb : 0 < hb) :
    (1 / (Ya * (hb * Yb / Ya)) + 1 / (Yb * hb)) * (Ya * (hb * Yb / Ya) ^ 3 + Yb * hb ^ 3) / (hb * Yb / Ya + hb) ^ 2 = 1 + ((Ya - Yb) / (Ya + Yb)) ^ 2 := by
  field_simp
  ring

end StiffnessFactorInTheCurvatureOf
